import Mathlib

/-!
# Errors of truncated Lagrangians in a one-amplitude model

In coupled-cluster theory an energy E depends on amplitudes t fixed by equations Ω = 0, and the Lagrangian is L = E + z·Ω, with multipliers z. The theorems concern a one-amplitude example: E = t²/2 and Ω = t − geo, where ep is the displacement parameter ε and geo = 1/(1 − ε). They assume ε > 0 and ε ≠ 1. The Lagrangian L = t²/2 + z(t − geo) is stationary at t = geo and z = −geo, and the exact energy is geo²/2. Truncating these geometric series gives the amplitude through order k, t = 1 + ε + … + εᵏ, and the multiplier through order m, z = −(1 + ε + … + εᵐ). Each theorem gives the error for one truncation, meaning the truncated Lagrangian minus the exact energy.
-/

open Real

namespace ErrorsOfTruncatedLagrangiansInA

/-- With the amplitude t = 1 + ε and the multiplier z = −1, the Lagrangian minus the exact energy equals (ε⁴/2 − ε³)/(1 − ε)². -/
theorem error_with_first_order_amplitude_and_zeroth_order_multiplier (ep geo : ℝ) (hep : 0 < ep) (hne : 1 - ep ≠ 0) (egeo : geo = 1 / (1 - ep)) :
    (1 + ep) ^ 2 / 2 - (1 + ep - geo) - geo ^ 2 / 2 = (ep ^ 4 / 2 - ep ^ 3) * geo ^ 2 := by
  subst egeo
  field_simp
  ring

/-- With the amplitude t = 1 + ε and the multiplier z = −(1 + ε), the Lagrangian minus the exact energy equals (ε⁴/2 − ε⁴)/(1 − ε)². -/
theorem error_with_first_order_amplitude_and_first_order_multiplier (ep geo : ℝ) (hep : 0 < ep) (hne : 1 - ep ≠ 0) (egeo : geo = 1 / (1 - ep)) :
    (1 + ep) ^ 2 / 2 - (1 + ep) * (1 + ep - geo) - geo ^ 2 / 2 = (ep ^ 4 / 2 - ep ^ 4) * geo ^ 2 := by
  subst egeo
  field_simp
  ring

/-- With the amplitude t = 1 + ε and the multiplier z = −(1 + ε + ε²), the Lagrangian minus the exact energy equals (ε⁴/2 − ε⁵)/(1 − ε)². -/
theorem error_with_first_order_amplitude_and_second_order_multiplier (ep geo : ℝ) (hep : 0 < ep) (hne : 1 - ep ≠ 0) (egeo : geo = 1 / (1 - ep)) :
    (1 + ep) ^ 2 / 2 - (1 + ep + ep ^ 2) * (1 + ep - geo) - geo ^ 2 / 2 = (ep ^ 4 / 2 - ep ^ 5) * geo ^ 2 := by
  subst egeo
  field_simp
  ring

/-- With the amplitude t = 1 + ε + ε² and no multiplier (z = 0), the Lagrangian t²/2 minus the exact energy equals (ε⁶/2 − ε³)/(1 − ε)². -/
theorem error_with_second_order_amplitude_and_no_multiplier (ep geo : ℝ) (hep : 0 < ep) (hne : 1 - ep ≠ 0) (egeo : geo = 1 / (1 - ep)) :
    (1 + ep + ep ^ 2) ^ 2 / 2 - geo ^ 2 / 2 = (ep ^ 6 / 2 - ep ^ 3) * geo ^ 2 := by
  subst egeo
  field_simp
  ring

end ErrorsOfTruncatedLagrangiansInA
